import Mathlib

/-!
# Ion velocities in the magnetic presheath of a tilted wafer

A uniform magnetic field meets an absorbing wafer at angle ψ; s = sin ψ, cs = cos ψ. Cold, collisionless, singly charged ions of mass M cross a steady, quasi-neutral presheath with Boltzmann electrons of temperature Tₑ (in volts). The variable x is the scaled potential drop −φ/Tₑ, zero far upstream. Velocities are in units of u_B = √(eTₑ/M). Upstream, ions flow along the field at speed u0. Within the presheath, upar is their velocity along the field and uperp2 their squared speed across it; energy conservation makes the total squared speed u0² + 2x. Ux is the velocity normal to the wafer, towards it. Worb is the velocity along the field's projection onto the wafer, on the orbit with u0 = 1. The expressions for upar and Worb come from integrating the ion equations of motion with continuity and are taken as given.
-/

open Real

namespace IonVelocitiesInTheMagneticPresheath

/-- For x > 0 and u0 > 0, subtracting the square of the parallel velocity u0 + (1 − e⁻ˣ)/u0 from the total squared speed u0² + 2x leaves the squared cross-field speed 2x − 2(1 − e⁻ˣ) − (1 − e⁻ˣ)²/u0². -/
theorem cross_field_speed_sq_from_energy_balance (x u0 upar uperp2 : ℝ) (hx : 0 < x) (hu0 : 0 < u0)
    (eupar : upar = u0 + (1 - exp (-x)) / u0)
    (euperp2 : uperp2 = 2 * x - 2 * (1 - exp (-x)) - (1 - exp (-x)) ^ 2 / u0 ^ 2) :
    u0 ^ 2 + 2 * x - upar ^ 2 = uperp2 := by
  subst euperp2 eupar
  field_simp
  ring

/-- For entry at u0 = 1, the derivative of the squared cross-field speed with respect to the scaled potential drop x is 2(1 − e⁻ˣ)² at every x > 0. -/
theorem deriv_cross_field_speed_sq_at_bohm_speed_entry (x : ℝ) (hx : 0 < x) :
    deriv (fun x ↦ 2 * x - 2 * (1 - exp (-x)) - (1 - exp (-x)) ^ 2 / 1 ^ 2) x = 2 * (1 - exp (-x)) ^ 2 := by
  have hder : HasDerivAt (fun x ↦ 2 * x - 2 * (1 - exp (-x)) - (1 - exp (-x)) ^ 2 / 1 ^ 2) _ x :=
    (((hasDerivAt_id' _).const_mul 2).fun_sub (((hasDerivAt_id' _).fun_neg.exp.const_sub 1).const_mul 2)).fun_sub ((((hasDerivAt_id' _).fun_neg.exp.const_sub 1).fun_pow 2).div_const (1 ^ 2))
  rw [hder.deriv]
  ring

/-- At the upstream normal velocity Ux = s, the orbit's expression for the tangential velocity, (2 − s(Ux + 1/Ux))/√(1 − s²), equals the upstream value cs = cos ψ. -/
theorem orbit_tangential_velocity_matches_upstream_value (s cs : ℝ) (hs : 0 < s) (hne : √(1 - s ^ 2) ≠ 0) (ecs : cs = √(1 - s ^ 2)) :
    (2 - s * (s + 1 / s)) / √(1 - s ^ 2) = cs := by
  subst ecs
  grind

/-- On the orbit with u0 = 1, where Worb = (2 − s(Ux + 1/Ux))/cs, the ion velocity along the magnetic field, s·Ux + cs·Worb, equals 2 − s/Ux. -/
theorem parallel_velocity_on_orbit (Ux s cs Worb : ℝ) (hUx : 0 < Ux) (hs : 0 < s) (hne : cs ≠ 0) (ecs : cs = √(1 - s ^ 2))
    (eWorb : Worb = (2 - s * (Ux + 1 / Ux)) / cs) :
    s * Ux + cs * Worb = 2 - s / Ux := by
  subst eWorb ecs
  field_simp
  ring

end IonVelocitiesInTheMagneticPresheath
